import Mathlib

/-!
# Alpha and neutron upset rates of an SRAM from tests at two altitudes

Alpha particles from the package and cosmic-ray neutrons upset identical SRAM devices at a low and a high site. Rates are events per device-hour. A is the alpha rate at the low site, Nn the neutron rate at a reference location, and g1 and g2 are the neutron fluxes at the low and high site relative to that location, with d = g2 − g1 > 0. R1 and R2 are the total rates at the two sites for equal alpha rates A; dA > 0 is an extra alpha rate at the high site alone.

For equal alpha rates, independent Poisson counts and a fixed total T of device-hours, f is the fraction of T spent at the low site. With u = g2√R1 and v = g1√R2, the variance of the estimated alpha rate is (u²/f + v²/(1 − f)) / (T(g2 − g1)²).
-/

open Real

namespace AlphaAndNeutronUpsetRatesOf

/-- The sum u²/f + v²/(1 − f), to which the variance of the estimated alpha rate is proportional, minus (u + v)² equals (u(1 − f) − vf)² / (f(1 − f)). -/
theorem alpha_variance_sum_sub_sq_eq_completed_square (f u v : ℝ) (hf : 0 < f) (hu : 0 < u) (hv : 0 < v) (hne : 1 - f ≠ 0)
    (hne1 : f * (1 - f) ≠ 0) :
    u ^ 2 / f + v ^ 2 / (1 - f) - (u + v) ^ 2 = (u * (1 - f) - v * f) ^ 2 / (f * (1 - f)) := by
  field_simp
  ring

/-- If the alpha rate at the high site is larger by dA, the two-site formula for a common alpha rate gives a value that differs from the low-site alpha rate A by −g1·dA/(g2 − g1). -/
theorem alpha_rate_shift_from_high_site_excess (A Nn g1 d dA R1 g2 R2 : ℝ) (hA : 0 < A) (hNn : 0 < Nn) (hg1 : 0 < g1) (hd : 0 < d)
    (hdA : 0 < dA) (hne : g2 - g1 ≠ 0) (eR1 : R1 = A + g1 * Nn) (eg2 : g2 = g1 + d)
    (eR2 : R2 = A + g2 * Nn) :
    (g2 * R1 - g1 * (R2 + dA)) / (g2 - g1) - A = (-g1) * dA / (g2 - g1) := by
  subst eR2 eg2 eR1
  field_simp
  ring

end AlphaAndNeutronUpsetRatesOf
